import Mathlib

/-!
# Two-point Richardson slope for a temperature-dependent Schottky barrier

A Schottky contact on an n-type semiconductor carries current by thermionic emission alone. Its saturation current is Is = S·A·T²·exp(−qφ/(kT)), with constant area S and Richardson constant A, elementary charge q, Boltzmann constant k and absolute temperature T. The barrier height φ, a voltage, is uniform over the contact and independent of bias, but may vary with T. A Richardson plot shows the logarithm of Is/T² against 1/T. The line through two of its points has a slope, and −k/q times this slope is called the two-point barrier here.

The two temperatures are ta and tb, and fa and fb are the barrier heights at them. For a quadratic barrier, φ(T) = f0 − a·T + b·T²/2, where f0 is the value of this expression at T = 0, −a its first derivative with respect to T at T = 0, and b its second derivative.
-/

open Real

namespace TwoPointRichardsonSlopeForA

/-- The two-point barrier equals (tb·fa − ta·fb)/(tb − ta), which is the value at T = 0 of the straight line through the barrier heights fa at ta and fb at tb. -/
theorem two_point_barrier_eq_linear_extrapolation (ta tb fa fb : ℝ) (hta : 0 < ta) (htb : 0 < tb) (hfa : 0 < fa) (hfb : 0 < fb)
    (hne : 1 / tb - 1 / ta ≠ 0) (hne1 : tb - ta ≠ 0) :
    (fb / tb - fa / ta) / (1 / tb - 1 / ta) = (tb * fa - ta * fb) / (tb - ta) := by
  grind

/-- For a quadratic barrier with positive f0, a and b, the two-point barrier is f0 − b·ta·tb/2. -/
theorem two_point_barrier_of_quadratic_barrier (f0 a b ta tb : ℝ) (hf0 : 0 < f0) (ha : 0 < a) (hb : 0 < b) (hta : 0 < ta) (htb : 0 < tb)
    (hne : 1 / tb - 1 / ta ≠ 0) :
    ((f0 - a * tb + b * tb ^ 2 / 2) / tb - (f0 - a * ta + b * ta ^ 2 / 2) / ta) / (1 / tb - 1 / ta) = f0 - b * ta * tb / 2 := by
  grind

end TwoPointRichardsonSlopeForA
